import Mathlib

/-!
# Mobility and number fluctuations from oxide traps in a graphene transistor

Traps in the gate oxide of a graphene transistor capture electrons, which changes both the carrier density and the mobility in the channel. Scattering rates add, so the mobility is 1 / (1 / m0 + a1 * Nq). Here Nq is the density per area of trapped electrons, counted from a reference state, m0 is the mobility at Nq = 0, and a1 is the scattering coefficient, taken positive.

In the second theorem, kk is the number term (g_m/I)(q/C_ox), with transconductance g_m, drain current I, elementary charge q and oxide capacitance per area C_ox. It is taken positive, as on the electron side. There a1 denotes the magnitude of the mobility term, which is the scattering coefficient's magnitude times the mobility. Independent traps with mobility terms +a1 and −a1 each supply half of the spectral density of Nq.
-/

open Real

namespace MobilityAndNumberFluctuationsFromOxide

/-- The derivative of the mobility with respect to the density of trapped electrons is minus the scattering coefficient times the square of the mobility. -/
theorem deriv_mobility_wrt_trapped_density (m0 a1 Nq : ℝ) (hm0 : 0 < m0) (ha1 : 0 < a1) (hNq : 0 < Nq) :
    deriv (fun Nq ↦ 1 / (1 / m0 + a1 * Nq)) Nq = (-a1) / (1 / m0 + a1 * Nq) ^ 2 := by
  have hder : HasDerivAt (fun Nq ↦ 1 / (1 / m0 + a1 * Nq)) _ Nq :=
    (hasDerivAt_const _ 1).fun_div (((hasDerivAt_id' _).const_mul a1).const_add (1 / m0)) (by positivity)
  rw [hder.deriv]
  ring

/-- Averaged equally over the two signs of the mobility term, the square of the number term plus the mobility term equals the sum of their separate squares. -/
theorem mean_sq_response_of_opposite_mobility_terms (a1 kk : ℝ) (ha1 : 0 < a1) (hkk : 0 < kk) :
    (kk + a1) ^ 2 / 2 + (kk - a1) ^ 2 / 2 = kk ^ 2 + a1 ^ 2 := by
  ring

end MobilityAndNumberFluctuationsFromOxide
